import Mathlib

/-!
# Spectral bounds and elastic strains for QM/MM coupling at a crystal defect

A crystal defect is treated quantum mechanically (QM) in a core and by molecular mechanics (MM) outside it.

The tight-binding spectrum, with the Fermi level at zero, is assumed to lie in [−Wd, −Dd] ∪ [Dd, Wd], so Dd is half the width of the empty interval and Wd bounds the magnitude of the energies. The Chebyshev expansion of the Hamiltonian's absolute value uses t = (Wd + Dd)/2 and q = (Wd − Dd)/(Wd + Dd).

The far field is modelled as an isotropic elastic continuum. An isotropic force dipole produces the radial displacement Aa/r², with amplitude Aa and distance r from the defect. Clamping at the outer MM radius Rr adds the displacement −Aa·r/Rr³ inside. A radial displacement u has radial strain du/dr and two tangential strains u/r. The theorems take Wd, Dd, Aa, r and Rr positive.
-/

open Real

namespace SpectralBoundsAndElasticStrainsFor

/-- The expansion parameters satisfy t(1 − q) = Dd, the half-width of the empty interval around the Fermi level. -/
theorem chebyshev_parameters_give_gap_edge (Wd Dd : ℝ) (hWd : 0 < Wd) (hDd : 0 < Dd) :
    (Wd + Dd) / 2 * (1 - (Wd - Dd) / (Wd + Dd)) = Dd := by
  field_simp
  ring

/-- The expansion parameters satisfy t(1 + q) = Wd, the outer bound of the spectrum. -/
theorem chebyshev_parameters_give_outer_spectral_bound (Wd Dd : ℝ) (hWd : 0 < Wd) (hDd : 0 < Dd) :
    (Wd + Dd) / 2 * (1 + (Wd - Dd) / (Wd + Dd)) = Wd := by
  field_simp
  ring

/-- For the radial displacement Aa/r², the radial strain and the two tangential strains Aa/r³ sum to zero at every r > 0. -/
theorem dipole_field_strain_is_traceless (r Aa : ℝ) (hr : 0 < r) (hAa : 0 < Aa) :
    deriv (fun r ↦ Aa / r ^ 2) r + 2 * Aa / r ^ 3 = 0 := by
  have hder : HasDerivAt (fun r ↦ Aa / r ^ 2) _ r :=
    (hasDerivAt_const _ Aa).fun_div ((hasDerivAt_id' _).fun_pow 2) (by positivity)
  rw [hder.deriv]
  field_simp
  ring

/-- For the radial displacement Aa/r², the squares of the radial strain and the two tangential strains sum to 6·Aa²/r⁶. -/
theorem dipole_field_squared_strain_norm (r Aa : ℝ) (hr : 0 < r) (hAa : 0 < Aa) :
    (deriv (fun r ↦ Aa / r ^ 2) r) ^ 2 + 2 * (Aa / r ^ 3) ^ 2 = 6 * Aa ^ 2 / r ^ 6 := by
  have hder : HasDerivAt (fun r ↦ Aa / r ^ 2) _ r :=
    (hasDerivAt_const _ Aa).fun_div ((hasDerivAt_id' _).fun_pow 2) (by positivity)
  rw [hder.deriv]
  field_simp
  ring

/-- For the clamping correction −Aa·r/Rr³, the radial strain and the two tangential strains sum to −3·Aa/Rr³, a dilatation independent of r. -/
theorem clamping_correction_has_uniform_dilatation (r Rr Aa : ℝ) (hr : 0 < r) (hRr : 0 < Rr) (hAa : 0 < Aa) :
    deriv (fun r ↦ (-Aa) * r / Rr ^ 3) r + 2 * ((-Aa) * r / Rr ^ 3) / r = (-3) * Aa / Rr ^ 3 := by
  have hder : HasDerivAt (fun r ↦ (-Aa) * r / Rr ^ 3) _ r :=
    ((hasDerivAt_id' _).const_mul (-Aa)).div_const (Rr ^ 3)
  rw [hder.deriv]
  field_simp
  ring

end SpectralBoundsAndElasticStrainsFor
